# Two projectors are similar exactly when transfer operators link their ranges and their complements

An orbital calculation may pass from one set of occupied orbitals to another in the same basis. An invertible matrix on the whole orbital space relates the two occupied-space projectors by similarity exactly when it carries one occupied space onto the other and one virtual space onto the other. The problems below find when such a matrix exists for two given projectors, and how to build it.

Let \(R\) be any ring with a unit element, for instance the \(n\times n\) complex matrices. A projector is an idempotent, \(P^2=P\), written `IsIdempotentElem P`. It need not be Hermitian.

In Lean 4 with Mathlib:

```lean
import Mathlib

namespace SimilarProjectors

noncomputable section

variable {R : Type*} [Ring R]
```

`Similar P Q` says that \(Q=U^{-1}PU\) for some invertible \(U\), an element of `Rˣ`. The letter \(U\) doesn't imply a unitary matrix. In this convention \(U\) maps the range of \(Q\) to the range of \(P\).

```lean
/-- Two elements are similar if a change of basis `U` turns one into the other:
`Q = U⁻¹ P U`. -/
def Similar (P Q : R) : Prop := ∃ U : Rˣ, Q = ↑U⁻¹ * P * ↑U
```

`RangeEquiv P Q` says that \(ab=P\) and \(ba=Q\) for some \(a,b\). For projectors on a vector space, \(b\) carries the range of \(P\) to that of \(Q\), and \(a\) carries it back. Both definitions apply to arbitrary ring elements; idempotency is assumed only where a theorem asks for it.

```lean
/-- Two elements are range equivalent if they are the two products `a b` and `b a` of one
pair of transfer operators. -/
def RangeEquiv (P Q : R) : Prop := ∃ a b : R, a * b = P ∧ b * a = Q
```

## (a) From a change of basis to transfer operators

Given \(Q=U^{-1}PU\), find \(a\) and \(b\) such that
\[ ab=P,\qquad ba=Q. \]

Take \(a=PU\) and \(b=U^{-1}\). Then \(ab=PUU^{-1}=P\) and \(ba=U^{-1}PU=Q\). The two bullets in the code are these two products.

```lean
/-- Similar elements are range equivalent. -/
theorem Similar.rangeEquiv {P Q : R} (h : Similar P Q) : RangeEquiv P Q := by
  obtain ⟨U, hU⟩ := h
  refine ⟨P * ↑U, ↑U⁻¹, ?_, ?_⟩
  · rw [mul_assoc, Units.mul_inv, mul_one]
  · rw [hU, mul_assoc]
```

## (b) The same change of basis on the complements

Given \(Q=U^{-1}PU\), show that
\[ 1-Q=U^{-1}(1-P)U. \]

Expanding the right-hand side gives \(U^{-1}U-U^{-1}PU=1-Q\). The proof keeps the same `U` and rewrites in this way.

```lean
/-- If `P` and `Q` are similar, then so are `1 - P` and `1 - Q`. -/
theorem Similar.complement {P Q : R} (h : Similar P Q) : Similar (1 - P) (1 - Q) := by
  obtain ⟨U, hU⟩ := h
  refine ⟨U, ?_⟩
  rw [hU, mul_sub, sub_mul, mul_one, Units.inv_mul]
```

## (c) Products that vanish because the product of the absorbed factors does

Suppose \(xe=x\), \(fy=y\) and \(ef=0\). Show that
\[ xy=0. \]

Insert the absorbed factors: \(xy=(xe)(fy)=x(ef)y=0\). The `calc` chain has the same three steps.

```lean
/-- If `x` absorbs `e` on its right, `y` absorbs `f` on its left, and `e f = 0`,
then `x y = 0`. -/
theorem mul_eq_zero_of_orthogonal {x y e f : R} (hx : x * e = x) (hy : f * y = y)
    (hef : e * f = 0) : x * y = 0 := by
  calc x * y = (x * e) * (f * y) := by rw [hx, hy]
    _ = x * (e * f) * y := by simp only [mul_assoc]
    _ = 0 := by rw [hef, mul_zero, zero_mul]
```

## (d) Confining the transfer operators to the two ranges

Let \(P\) and \(Q\) be range equivalent idempotents, with \(a_0b_0=P\) and \(b_0a_0=Q\). Find \(a,b\) with the same products and
\[ Pa=a=aQ,\qquad Qb=b=bP. \]

Take \(a=Pa_0\) and \(b=b_0P\). The products are unchanged:
\[ ab=P(a_0b_0)P=P, \]
\[ ba=b_0Pa_0=(b_0a_0)(b_0a_0)=Q^2=Q. \]
Idempotency of \(P\) gives \(Pa=a\) and \(bP=b\) at once. The other two relations are
\[ aQ=Pa_0b_0a_0=P^2a_0=a,\qquad Qb=b_0a_0b_0P=b_0P^2=b. \]

In the code the original pair is called `a`, `b`, and the new pair is `P * a`, `b * P`. The six bullets prove the six equations.

```lean
/-- The transfer operators between two range equivalent idempotents can be chosen so that
`a` acts only from the range of `Q` to that of `P`, and `b` only from the range of `P` to
that of `Q`. -/
theorem RangeEquiv.compress {P Q : R} (hP : IsIdempotentElem P) (hQ : IsIdempotentElem Q)
    (h : RangeEquiv P Q) : ∃ a b : R, a * b = P ∧ b * a = Q ∧
      P * a = a ∧ a * Q = a ∧ Q * b = b ∧ b * P = b := by
  obtain ⟨a, b, hab, hba⟩ := h
  have hP' : P * P = P := hP
  have hQ' : Q * Q = Q := hQ
  -- cut both operators down with P
  refine ⟨P * a, b * P, ?_, ?_, ?_, ?_, ?_, ?_⟩
  · calc P * a * (b * P) = P * (a * b) * P := by simp only [mul_assoc]
      _ = P := by rw [hab, hP', hP']
  · calc b * P * (P * a) = b * (P * P) * a := by simp only [mul_assoc]
      _ = b * (a * b) * a := by rw [hP', hab]
      _ = (b * a) * (b * a) := by simp only [mul_assoc]
      _ = Q := by rw [hba, hQ']
  · rw [← mul_assoc, hP']
  · calc P * a * Q = P * a * (b * a) := by rw [hba]
      _ = P * (a * b) * a := by simp only [mul_assoc]
      _ = P * a := by rw [hab, hP']
  · calc Q * (b * P) = (b * a) * (b * P) := by rw [hba]
      _ = b * ((a * b) * P) := by simp only [mul_assoc]
      _ = b * P := by rw [hab, hP']
  · rw [mul_assoc, hP']
```

## (e) The criterion for similarity

Let \(P\) and \(Q\) be idempotents. Show that they are similar if and only if there are \(a,b,c,d\) with
\[ ab=P,\quad ba=Q,\quad cd=1-P,\quad dc=1-Q. \]

If they are similar, (a) gives \(a,b\). By (b) the complements are similar too, so (a) also gives \(c,d\).

For the converse, note that \(1-P\) and \(1-Q\) are idempotent, and apply (d) to both pairs. Now \(a\) and \(b\) act only between the ranges of \(P\) and \(Q\), while \(c\) and \(d\) act only between those of \(1-P\) and \(1-Q\). Since \(P(1-P)=(1-P)P=0\), and likewise for \(Q\), (c) gives
\[ ad=cb=bc=da=0,\qquad Pc=0. \]
Set \(U=a+c\). Its inverse is \(b+d\), because
\[ (a+c)(b+d)=ab+cd=P+(1-P)=1, \]
\[ (b+d)(a+c)=ba+dc=Q+(1-Q)=1. \]
Finally,
\[ U^{-1}PU=(b+d)(Pa+Pc)=(b+d)a=ba=Q. \]

In the code, `had`, `hcb`, `hbc` and `hda` are the vanishing cross products, `huv` and `hvu` are the two inverse relations, and the last `rw` is the final line above.

```lean
/-- Two idempotents are similar exactly when transfer operators `a, b` link `P` with `Q` and
transfer operators `c, d` link `1 - P` with `1 - Q`. -/
theorem similar_iff {P Q : R} (hP : IsIdempotentElem P) (hQ : IsIdempotentElem Q) :
    Similar P Q ↔
      ∃ a b c d : R, a * b = P ∧ b * a = Q ∧ c * d = 1 - P ∧ d * c = 1 - Q := by
  constructor
  · intro h
    obtain ⟨a, b, hab, hba⟩ := h.rangeEquiv
    obtain ⟨c, d, hcd, hdc⟩ := h.complement.rangeEquiv
    exact ⟨a, b, c, d, hab, hba, hcd, hdc⟩
  · rintro ⟨a₀, b₀, c₀, d₀, h1, h2, h3, h4⟩
    obtain ⟨a, b, hab, hba, hPa, haQ, hQb, hbP⟩ :=
      RangeEquiv.compress hP hQ ⟨a₀, b₀, h1, h2⟩
    obtain ⟨c, d, hcd, hdc, hPc, hcQ, hQd, hdP⟩ :=
      RangeEquiv.compress hP.one_sub hQ.one_sub ⟨c₀, d₀, h3, h4⟩
    have hP' : P * P = P := hP
    have hQ' : Q * Q = Q := hQ
    have p1 : P * (1 - P) = 0 := by rw [mul_sub, mul_one, hP', sub_self]
    have p2 : (1 - P) * P = 0 := by rw [sub_mul, one_mul, hP', sub_self]
    have q1 : Q * (1 - Q) = 0 := by rw [mul_sub, mul_one, hQ', sub_self]
    have q2 : (1 - Q) * Q = 0 := by rw [sub_mul, one_mul, hQ', sub_self]
    -- the two pairs do not interfere
    have had : a * d = 0 := mul_eq_zero_of_orthogonal haQ hQd q1
    have hcb : c * b = 0 := mul_eq_zero_of_orthogonal hcQ hQb q2
    have hbc : b * c = 0 := mul_eq_zero_of_orthogonal hbP hPc p1
    have hda : d * a = 0 := mul_eq_zero_of_orthogonal hdP hPa p2
    have hPc0 : P * c = 0 := mul_eq_zero_of_orthogonal hP' hPc p1
    -- hence a + c is invertible with inverse b + d
    have huv : (a + c) * (b + d) = 1 := by
      rw [add_mul, mul_add, mul_add, hab, had, hcb, hcd]
      abel
    have hvu : (b + d) * (a + c) = 1 := by
      rw [add_mul, mul_add, mul_add, hba, hbc, hda, hdc]
      abel
    refine ⟨⟨a + c, b + d, huv, hvu⟩, ?_⟩
    change Q = (b + d) * P * (a + c)
    rw [mul_assoc, mul_add P, hPa, hPc0, add_zero, add_mul, hba, hda, add_zero]
```

For a single-determinant calculation in a finite basis with overlap matrix \(S\), this construction can be written down directly. Let the columns of \(C_1\) and \(C_2\) hold the old and new occupied orbitals, equal in number, and let \(V_1\) and \(V_2\) hold the corresponding virtual orbitals. Each full set is orthonormal with respect to \(S\), so \(C_i^\dagger SC_i=1\), and it spans the whole basis. The projectors are \(P=C_1C_1^\dagger S\) and \(Q=C_2C_2^\dagger S\), and the transfer operators are
\[ a=C_1C_2^\dagger S,\quad b=C_2C_1^\dagger S,\quad c=V_1V_2^\dagger S,\quad d=V_2V_1^\dagger S. \]
The matrix \(U=a+c\) satisfies \(UC_2=C_1\) and \(UV_2=V_1\), so \(U^{-1}=b+d\) takes the old orbitals to the new ones. Here \(U\) also preserves the overlap inner product, because both orbital sets are orthonormal. The theorem itself supplies only an invertible \(U\) and does not say that \(U\) can be chosen to preserve an inner product.

## (f) Exchanging two orthogonal projectors

Let \(P\) and \(Q\) be range equivalent idempotents with \(PQ=QP=0\). With no assumption about the complements, find \(U\) such that
\[ U^2=1,\qquad Q=UPU. \]

Choose \(a,b\) as in (d), and let \(E=1-P-Q\), which is idempotent. Take
\[ U=a+b+E, \]
which swaps the two ranges and leaves the rest alone. By (c),
\[ a^2=b^2=aP=bQ=Pb=Qa=0. \]
It follows that \(aE=a-aP-aQ=0\), and in the same way \(Ea=bE=Eb=0\). Therefore
\[ U^2=ab+ba+E=P+Q+E=1. \]
Also \(EP=0\), so \(UP=aP+bP+EP=b\), and
\[ UPU=bU=ba+b^2+bE=Q. \]

Since \(U\) is its own inverse, this is a similarity. In the code, `simp only` expands the products using the listed relations, and `abel` collects the remaining sum.

```lean
/-- Two mutually orthogonal, range equivalent idempotents are exchanged by an element `U`
with `U² = 1`. -/
theorem exchange_of_orthogonal {P Q : R} (hP : IsIdempotentElem P)
    (hQ : IsIdempotentElem Q) (hPQ : P * Q = 0) (hQP : Q * P = 0) (h : RangeEquiv P Q) :
    ∃ U : R, U * U = 1 ∧ Q = U * P * U := by
  obtain ⟨a, b, hab, hba, hPa, haQ, hQb, hbP⟩ := h.compress hP hQ
  have hP' : P * P = P := hP
  have hQ' : Q * Q = Q := hQ
  have haa : a * a = 0 := mul_eq_zero_of_orthogonal haQ hPa hQP
  have hbb : b * b = 0 := mul_eq_zero_of_orthogonal hbP hQb hPQ
  have haP : a * P = 0 := mul_eq_zero_of_orthogonal haQ hP' hQP
  have hbQ : b * Q = 0 := mul_eq_zero_of_orthogonal hbP hQ' hPQ
  have hPb : P * b = 0 := mul_eq_zero_of_orthogonal hP' hQb hPQ
  have hQa : Q * a = 0 := mul_eq_zero_of_orthogonal hQ' hPa hQP
  -- swap the two ranges and leave the rest alone
  refine ⟨a + b + (1 - P - Q), ?_, ?_⟩
  · simp only [mul_add, add_mul, mul_sub, sub_mul, mul_one, one_mul, hab, hba, hPa, haQ,
      hQb, hbP, hP', hQ', haa, hbb, haP, hbQ, hPb, hQa, hPQ, hQP]
    abel
  · have hUP : (a + b + (1 - P - Q)) * P = b := by
      simp only [add_mul, sub_mul, one_mul, haP, hbP, hP', hQP]
      abel
    rw [hUP]
    simp only [mul_add, mul_sub, mul_one, hba, hbb, hbP, hbQ]
    abel
```

## (g) Range equivalence without similarity

On all complex sequences, let \(L\) be the lowering shift, \(L(f_0,f_1,f_2,\ldots)=(f_1,f_2,\ldots)\). Unlike the oscillator's lowering operator, it has no square-root factors. The ring is now `Module.End ℂ (ℕ → ℂ)`, the linear maps on these sequences, and its product is composition.

```lean
/-- The lowering shift on complex sequences, `(f₀, f₁, f₂, …) ↦ (f₁, f₂, …)`. -/
def lowerShift : Module.End ℂ (ℕ → ℂ) where
  toFun f n := f (n + 1)
  map_add' _ _ := rfl
  map_smul' _ _ := rfl
```

Let \(T\) be the raising shift, \(T(f_0,f_1,\ldots)=(0,f_0,f_1,\ldots)\).

```lean
/-- The raising shift on complex sequences, `(f₀, f₁, …) ↦ (0, f₀, f₁, …)`. -/
def raiseShift : Module.End ℂ (ℕ → ℂ) where
  toFun f n := match n with
    | 0 => 0
    | k + 1 => f k
  map_add' f g := by funext n; cases n <;> simp
  map_smul' c f := by funext n; cases n <;> simp
```

Show that \(TL\) is idempotent and range equivalent to the identity, but that no invertible \(U\) satisfies
\[ TL=U^{-1}\,1\,U. \]

Raising and then lowering restores every sequence, so \(LT=1\). Hence \((TL)^2=T(LT)L=TL\), and \(a=L\), \(b=T\) give the range equivalence. A similarity would force \(TL=U^{-1}U=1\). But \(TL\) replaces the zeroth entry by 0, so it changes the constant sequence \((1,1,\ldots)\). The code compares exactly that entry and arrives at \(0=1\). The constant sequence is not a normalisable state, but \((1,0,0,\ldots)\) would serve equally well.

```lean
/-- On complex sequences the identity and the idempotent `raiseShift * lowerShift` are range
equivalent but not similar. -/
theorem rangeEquiv_not_similar :
    IsIdempotentElem (raiseShift * lowerShift) ∧
    RangeEquiv 1 (raiseShift * lowerShift) ∧ ¬ Similar 1 (raiseShift * lowerShift) := by
  have h1 : lowerShift * raiseShift = 1 :=
    LinearMap.ext fun f => funext fun n => rfl
  refine ⟨?_, ⟨lowerShift, raiseShift, h1, rfl⟩, ?_⟩
  · change raiseShift * lowerShift * (raiseShift * lowerShift) = raiseShift * lowerShift
    rw [mul_assoc, ← mul_assoc lowerShift, h1, one_mul]
  · rintro ⟨U, hU⟩
    rw [mul_one, Units.inv_mul] at hU
    -- compare the zeroth entries on the constant sequence 1
    have h : (0 : ℂ) = 1 := congrFun (LinearMap.congr_fun hU (fun _ => 1)) 0
    exact zero_ne_one h
```

So for idempotents in a general ring, range equivalence alone does not imply similarity. For idempotent complex matrices of finite size it does, by a separate rank count: \(ab=P\) and \(ba=Q\) give \(P\) and \(Q\) equal rank, and their complements then have equal rank too.

## (h) The two levels of a qubit

Let \(E_{ij}=|i\rangle\langle j|\) with \(i,j\in\{0,1\}\). The code calls this matrix `transition i j`.

```lean
/-- The transition matrix `|i⟩⟨j|` of a two-level system. -/
def transition (i j : Fin 2) : Matrix (Fin 2) (Fin 2) ℂ :=
  fun k l => if k = i ∧ l = j then 1 else 0
```

Show that \(E_{00}\) and \(E_{11}\) are idempotents with \(E_{00}E_{11}=E_{11}E_{00}=0\), and that
\[ E_{01}E_{10}=E_{00}=1-E_{11},\qquad E_{10}E_{01}=E_{11}=1-E_{00}. \]

All the products follow from \(E_{ij}E_{kl}=\delta_{jk}E_{il}\), and the complements from \(E_{00}+E_{11}=1\). With \(P=E_{00}\) and \(Q=E_{11}\), the choice \(a=d=E_{01}\), \(b=c=E_{10}\) meets every condition in (e). The resulting \(U=a+c=E_{01}+E_{10}\) is the Pauli matrix \(\sigma_x\), which flips the two levels. The code verifies the projector and transfer identities entry by entry.

```lean
/-- In a two-level system the level projectors `|0⟩⟨0|` and `|1⟩⟨1|` are orthogonal
idempotents, and `|0⟩⟨1|` and `|1⟩⟨0|` link them and their complements. -/
theorem similar_iff_witness :
    IsIdempotentElem (transition 0 0) ∧ IsIdempotentElem (transition 1 1) ∧
    transition 0 0 * transition 1 1 = 0 ∧ transition 1 1 * transition 0 0 = 0 ∧
    transition 0 1 * transition 1 0 = transition 0 0 ∧
    transition 1 0 * transition 0 1 = transition 1 1 ∧
    transition 1 0 * transition 0 1 = 1 - transition 0 0 ∧
    transition 0 1 * transition 1 0 = 1 - transition 1 1 := by
  unfold IsIdempotentElem
  refine ⟨?_, ?_, ?_, ?_, ?_, ?_, ?_, ?_⟩ <;> ext i j <;> fin_cases i <;> fin_cases j <;>
    simp [transition, Matrix.mul_apply]

end

end SimilarProjectors
```

```lean
#print axioms SimilarProjectors.similar_iff
#print axioms SimilarProjectors.exchange_of_orthogonal
#print axioms SimilarProjectors.rangeEquiv_not_similar
```

```
'SimilarProjectors.similar_iff' depends on axioms: [propext]
'SimilarProjectors.exchange_of_orthogonal' depends on axioms: [propext]
'SimilarProjectors.rangeEquiv_not_similar' depends on axioms: [propext, Classical.choice, Quot.sound]
```
